import Mathlib

/-!
# Switching point of a shunted pnpn path

A CMOS pnpn path is modelled as a pnp and an npn transistor with constant gains g1 and g2 (both g1 for a symmetric pair), steady and isothermal at imposed current. Each emitter junction, at forward voltage v and shunted by resistance r, carries I_E = i0·exp(v/vt), with saturation current i0 and thermal voltage vt = kT/q. Its differential resistance is r_e = vt/I_E. It takes the fraction f = r/(r+r_e) = x/(1+x) of a current increment, where x = r·I_E/vt. Where x and y both appear, they are this quantity for the pnp and the npn respectively. The path switches (the central junction voltage peaks) when S = g1·f_pnp + g2·f_npn equals 1. In the temperature theorem the saturation current is instead i0·exp(−ea/vt), with constant prefactor i0 and ea = E_a/q, the activation energy divided by the elementary charge.
-/

open Real

namespace SwitchingPointOfAShuntedPnpn

/-- For a symmetric pair with gain g1 ≠ 1/2 and shunt r, the switching condition S = 2·g1·r/(r + r_e) = 1 holds when the emitter current is set to vt/(r·(2·g1 − 1)). -/
theorem symmetric_pair_meets_switching_condition (vt r g1 : ℝ) (hvt : 0 < vt) (hr : 0 < r) (hg1 : 0 < g1)
    (hne : r + vt / (vt / (r * (2 * g1 - 1))) ≠ 0) (hne1 : vt / (r * (2 * g1 - 1)) ≠ 0)
    (hne2 : r * (2 * g1 - 1) ≠ 0) :
    2 * g1 * r / (r + vt / (vt / (r * (2 * g1 - 1)))) = 1 := by
  field_simp
  ring

/-- The differential resistance of an emitter junction and its shunt together, the reciprocal of the derivative of their total current with respect to v, equals r·(1 − f), where f = r/(r + r_e). -/
theorem shunted_emitter_differential_resistance (v vt r i0 : ℝ) (hv : 0 < v) (hvt : 0 < vt) (hr : 0 < r) (hi0 : 0 < i0)
    (hne : deriv (fun v ↦ i0 * exp (v / vt) + v / r) v ≠ 0) :
    1 / deriv (fun v ↦ i0 * exp (v / vt) + v / r) v = r * (1 - r / (r + vt / (i0 * exp (v / vt)))) := by
  have hder : HasDerivAt (fun v ↦ i0 * exp (v / vt) + v / r) _ v :=
    (((hasDerivAt_id' _).div_const vt).exp.const_mul i0).fun_add ((hasDerivAt_id' _).div_const r)
  rw [hder.deriv]
  field_simp
  ring

/-- At fixed x and r, the emitter voltage V = vt·ln(x·vt/(r·i0·exp(−ea/vt))) satisfies vt·dV/dvt = V + vt − ea. The left side is the derivative of V with respect to ln T. -/
theorem emitter_voltage_log_temperature_derivative (vt r i0 x ea : ℝ) (hvt : 0 < vt) (hr : 0 < r) (hi0 : 0 < i0) (hx : 0 < x) (hea : 0 < ea) :
    vt * deriv (fun vt ↦ vt * log (x * vt / (r * i0 * exp ((-ea) / vt)))) vt = vt * log (x * vt / (r * i0 * exp ((-ea) / vt))) + vt - ea := by
  have hder : HasDerivAt (fun vt ↦ vt * log (x * vt / (r * i0 * exp ((-ea) / vt)))) _ vt :=
    (hasDerivAt_id' _).fun_mul ((((hasDerivAt_id' _).const_mul x).fun_div (((hasDerivAt_const _ (-ea)).fun_div (hasDerivAt_id' _) (by positivity)).exp.const_mul (r * i0)) (by positivity)).log (by positivity))
  rw [hder.deriv]
  field_simp
  ring

/-- The derivative of the emitter fraction f = x/(1 + x) with respect to ln x, that is x·df/dx, equals x/(1 + x)². -/
theorem emitter_fraction_log_derivative (x : ℝ) (hx : 0 < x) :
    x * deriv (fun x ↦ x / (1 + x)) x = x / (1 + x) ^ 2 := by
  have hder : HasDerivAt (fun x ↦ x / (1 + x)) _ x :=
    (hasDerivAt_id' _).fun_div ((hasDerivAt_id' _).const_add 1) (by positivity)
  rw [hder.deriv]
  ring

/-- With a = g1 + g2 − 1 ≠ 0 and S = g1·x/(1 + x) + g2·y/(1 + y), the deviation S − 1 from the switching condition, multiplied by (1 + x)·(1 + y)/a, equals (x − (1 − g2)/a)·(y − (1 − g1)/a) − g1·g2/a². -/
theorem switching_condition_product_form (x y g1 g2 : ℝ) (hx : 0 < x) (hy : 0 < y) (hg1 : 0 < g1) (hg2 : 0 < g2)
    (hne : g1 + g2 - 1 ≠ 0) (hne1 : (g1 + g2 - 1) ^ 2 ≠ 0) :
    (1 + x) * (1 + y) * (g1 * x / (1 + x) + g2 * y / (1 + y) - 1) / (g1 + g2 - 1) = (x - (1 - g2) / (g1 + g2 - 1)) * (y - (1 - g1) / (g1 + g2 - 1)) - g1 * g2 / (g1 + g2 - 1) ^ 2 := by
  field_simp
  ring

end SwitchingPointOfAShuntedPnpn
